import Mathlib

/-!
# A stressed film on an isotropic wafer: strain and algebra steps toward the Stoney formula

A film with uniform equibiaxial stress is bonded to a free wafer and bends it. Both layers are isotropic and linearly elastic, and kinematics are linear. The coordinates x and y lie in the substrate's midplane, with origin at its centre; z points toward the film. The displacement is u_x = x(e0 − k·z), u_y = y(e0 − k·z), u_z = k(x² + y²)/2 + g(z), where e0 is the midplane's in-plane strain, k its curvature, and g depends on z alone.

With thicknesses h and biaxial moduli M of film (f) and substrate (s), eta = h_f/h_s is the thickness ratio and dl = M_f·h_f/(M_s·h_s) the stiffness ratio. Force and moment balance give a curvature equal to the Stoney value times (1 + eta)/Dn, where Dn = 1 + 4·dl + 6·dl·eta + 4·dl·eta² + dl²·eta².
-/

open Real

namespace AStressedFilmOnAnIsotropic

/-- The normal strain ∂u_y/∂y of the displacement u_y = y(e0 − k·z) equals e0 − k·z. -/
theorem in_plane_normal_strain_linear_in_z (y z e0 k : ℝ) :
    deriv (fun y ↦ y * (e0 - k * z)) y = e0 - k * z := by
  have hder : HasDerivAt (fun y ↦ y * (e0 - k * z)) _ y :=
    (hasDerivAt_id' _).mul_const (e0 - k * z)
  rw [hder.deriv]
  ring

/-- The derivative ∂u_x/∂z is the negative of the x-derivative of k(x² + y²)/2, the part of u_z that depends on x. The two terms of the xz shear strain thus cancel. -/
theorem xz_shear_strain_terms_cancel (x y z e0 k : ℝ) :
    deriv (fun z ↦ x * (e0 - k * z)) z = -deriv (fun x ↦ k * (x ^ 2 + y ^ 2) / 2) x := by
  have hder1 : HasDerivAt (fun z ↦ x * (e0 - k * z)) _ z :=
    (((hasDerivAt_id' _).const_mul k).const_sub e0).const_mul x
  have hder2 : HasDerivAt (fun x ↦ k * (x ^ 2 + y ^ 2) / 2) _ x :=
    ((((hasDerivAt_id' _).fun_pow 2).add_const (y ^ 2)).const_mul k).div_const 2
  rw [hder1.deriv, hder2.deriv]
  ring

/-- For positive thickness ratio eta and stiffness ratio dl, the expression (1 + dl)(1 + dl·eta²) + 3·dl·(1 + eta)² expands to Dn, the denominator of the two-layer curvature. -/
theorem curvature_denominator_expansion (eta dl Dn : ℝ) (heta : 0 < eta) (hdl : 0 < dl)
    (eDn : Dn = 1 + 4 * dl + 6 * dl * eta + 4 * dl * eta ^ 2 + dl ^ 2 * eta ^ 2) :
    (1 + dl) * (1 + dl * eta ^ 2) + 3 * dl * (1 + eta) ^ 2 = Dn := by
  subst eDn
  ring

end AStressedFilmOnAnIsotropic
